import Mathlib

/-!
# Apparent activation energy of acid-catalysed cleavage with prior protonation

Acid in a resist protonates protecting groups (H⁺ + S ⇌ SH⁺), which cleave and return the proton. Sites are in excess; site (uncleaved-site density) and acid (total acid density) are held constant. kf, kback and kc are the binding, release and cleavage rate constants, lam the relaxation rate, and bt the protonated-site density at time t.

At binding equilibrium, with binding constant kk = kf/kback, the bound acid fraction is ths and the cleavage rate is r = kc·acid·ths.

For temperature dependence, w = k_B·T and u = 1/w. Cleavage follows kc ∝ exp(−en·u), with barrier en. The binding constant becomes kk·exp(−dh·u), so kk there is its constant prefactor and dh the constant protonation enthalpy (negative if exothermic). xu and xw are the bound-to-free acid ratio, thu and thw the bound fraction, at u and w respectively.
-/

open Real

namespace ApparentActivationEnergyOfAcidCatalysed

/-- For t > 0, the density bt = acid·(kf·site/lam)·(1 − exp(−lam·t)), with lam = kf·site + kback + kc, satisfies the rate equation: its time derivative is the gain by binding, kf·site·(acid − bt), minus the loss by release and cleavage, (kback + kc)·bt. -/
theorem protonated_density_solves_rate_equation (kf kback kc site acid t lam bt : ℝ) (hkf : 0 < kf) (hkback : 0 < kback) (hkc : 0 < kc)
    (hsite : 0 < site) (hacid : 0 < acid) (ht : 0 < t) (elam : lam = kf * site + kback + kc)
    (ebt : bt = acid * kf * site / lam * (1 - exp ((-lam) * t))) :
    deriv (fun t ↦ acid * kf * site / (kf * site + kback + kc) * (1 - exp ((-(kf * site + kback + kc)) * t))) t = kf * site * (acid - bt) - (kback + kc) * bt := by
  subst ebt elam
  have hder : HasDerivAt (fun t ↦ acid * kf * site / (kf * site + kback + kc) * (1 - exp ((-(kf * site + kback + kc)) * t))) _ t :=
    (((hasDerivAt_id' _).const_mul (-(kf * site + kback + kc))).exp.const_sub 1).const_mul (acid * kf * site / (kf * site + kback + kc))
  rw [hder.deriv]
  field_simp
  ring

/-- The steady-state bound fraction kf·site/lam divided by the equilibrium bound fraction kf·site/(kf·site + kback) equals 1/(1 + kc/(kf·site + kback)). -/
theorem steady_state_to_equilibrium_bound_fraction_ratio (kf kback kc site lam : ℝ) (hkf : 0 < kf) (hkback : 0 < kback) (hkc : 0 < kc)
    (hsite : 0 < site) (elam : lam = kf * site + kback + kc) :
    kf * site / lam / (kf * site / (kf * site + kback)) = 1 / (1 + kc / (kf * site + kback)) := by
  subst elam
  field_simp

/-- The derivative of the logarithm of the equilibrium bound fraction with respect to the logarithm of the site density, which is the local reaction order in sites, equals the free acid fraction 1 − ths. -/
theorem order_in_sites_eq_free_acid_fraction (site kk ths : ℝ) (hsite : 0 < site) (hkk : 0 < kk)
    (eths : ths = kk * site / (1 + kk * site)) :
    site * deriv (fun site ↦ log (kk * site / (1 + kk * site))) site = 1 - ths := by
  subst eths
  have hder : HasDerivAt (fun site ↦ log (kk * site / (1 + kk * site))) _ site :=
    (((hasDerivAt_id' _).const_mul kk).fun_div (((hasDerivAt_id' _).const_mul kk).const_add 1) (by positivity)).log (by positivity)
  rw [hder.deriv]
  field_simp

/-- At fixed site density, the derivative of the logarithm of the equilibrium bound fraction with respect to the logarithm of the binding constant equals the free acid fraction 1 − ths. -/
theorem sensitivity_to_binding_constant_eq_free_acid_fraction (site kk ths : ℝ) (hsite : 0 < site) (hkk : 0 < kk)
    (eths : ths = kk * site / (1 + kk * site)) :
    kk * deriv (fun kk ↦ log (kk * site / (1 + kk * site))) kk = 1 - ths := by
  subst eths
  have hder : HasDerivAt (fun kk ↦ log (kk * site / (1 + kk * site))) _ kk :=
    (((hasDerivAt_id' _).mul_const site).fun_div (((hasDerivAt_id' _).mul_const site).const_add 1) (by positivity)).log (by positivity)
  rw [hder.deriv]
  field_simp

/-- The apparent activation energy, minus the derivative with respect to u = 1/(k_B·T) of −en·u + ln thu (which is ln r up to a constant), equals en + (1 − thu)·dh: the cleavage barrier plus the protonation enthalpy weighted by the free acid fraction. -/
theorem apparent_activation_energy_eq_barrier_add_free_fraction_mul_enthalpy (site kk u en dh xu thu : ℝ) (hsite : 0 < site) (hkk : 0 < kk) (hu : 0 < u)
    (hen : 0 < en) (exu : xu = kk * site * exp ((-dh) * u)) (ethu : thu = xu / (1 + xu)) :
    -deriv (fun u ↦ (-en) * u + log (kk * site * exp ((-dh) * u) / (1 + kk * site * exp ((-dh) * u)))) u = en + (1 - thu) * dh := by
  subst ethu exu
  have hder : HasDerivAt (fun u ↦ (-en) * u + log (kk * site * exp ((-dh) * u) / (1 + kk * site * exp ((-dh) * u)))) _ u :=
    ((hasDerivAt_id' _).const_mul (-en)).fun_add (((((hasDerivAt_id' _).const_mul (-dh)).exp.const_mul (kk * site)).fun_div ((((hasDerivAt_id' _).const_mul (-dh)).exp.const_mul (kk * site)).const_add 1) (by positivity)).log (by positivity))
  rw [hder.deriv]
  field_simp
  ring

/-- At fixed site density, the derivative of the apparent activation energy en + (1 − thw)·dh with respect to the thermal energy w = k_B·T equals −thw·(1 − thw)·dh²/w². -/
theorem apparent_activation_energy_deriv_thermal_energy (site kk en w dh xw thw : ℝ) (hsite : 0 < site) (hkk : 0 < kk) (hen : 0 < en)
    (hw : 0 < w) (exw : xw = kk * site * exp ((-dh) / w)) (ethw : thw = xw / (1 + xw)) :
    deriv (fun w ↦ en + (1 - kk * site * exp ((-dh) / w) / (1 + kk * site * exp ((-dh) / w))) * dh) w = (-thw) * (1 - thw) * dh ^ 2 / w ^ 2 := by
  subst ethw exw
  have hder : HasDerivAt (fun w ↦ en + (1 - kk * site * exp ((-dh) / w) / (1 + kk * site * exp ((-dh) / w))) * dh) _ w :=
    ((((((hasDerivAt_const _ (-dh)).fun_div (hasDerivAt_id' _) (by positivity)).exp.const_mul (kk * site)).fun_div ((((hasDerivAt_const _ (-dh)).fun_div (hasDerivAt_id' _) (by positivity)).exp.const_mul (kk * site)).const_add 1) (by positivity)).const_sub 1).mul_const dh).const_add en
  rw [hder.deriv]
  field_simp
  ring

end ApparentActivationEnergyOfAcidCatalysed
